import Mathlib

/-!
# Mott lobes and Bogoliubov depletion in the Bose–Hubbard model

Bosons at zero temperature occupy a lattice with z nearest neighbours, hopping J, on-site repulsion U and chemical potential μ. Here x = μ/U, tt = zJ/U, and n is the Mott filling, treated as a positive real number. Without hopping, adding an atom costs U(n − x) and removing one costs U(x − n + 1). Mean-field decoupling and second-order perturbation theory give the susceptibility χ, with Uχ = (n + 1)/(n − x) + n/(x − n + 1). The nth Mott lobe has the boundary zJχ = 1, that is, tt = (n − x)(x − n + 1)/(x + 1).

In the Bogoliubov approximation, ep is the single-particle energy of a mode above the band bottom, and gg = Un₀, with n₀ condensed atoms per site. The mode's ground-state occupation v² obeys v²(1 + v²) = gg²/(4·ep·(ep + 2·gg)).
-/

open Real

namespace MottLobesAndBogoliubovDepletionIn

/-- For positive x and n and nonzero costs of adding and removing an atom, the particle and hole terms of Uχ sum to (x + 1)/((n − x)(x − n + 1)). -/
theorem susceptibility_as_single_fraction (x n : ℝ) (hx : 0 < x) (hn : 0 < n) (hne : n - x ≠ 0) (hne1 : x - n + 1 ≠ 0)
    (hne2 : (n - x) * (x - n + 1) ≠ 0) :
    (n + 1) / (n - x) + n / (x - n + 1) = (x + 1) / ((n - x) * (x - n + 1)) := by
  field_simp
  ring

/-- For positive x and n, the value of zJ/U on the lobe boundary, (n − x)(x − n + 1)/(x + 1), equals 2n + 1 − (x + 1) − n(n + 1)/(x + 1). -/
theorem lobe_boundary_partial_fractions (x n : ℝ) (hx : 0 < x) (hn : 0 < n) :
    (n - x) * (x - n + 1) / (x + 1) = 2 * n + 1 - (x + 1) - n * (n + 1) / (x + 1) := by
  field_simp
  ring

/-- The derivative of the boundary curve (n − x)(x − n + 1)/(x + 1) with respect to x vanishes at x = √(n(n + 1)) − 1, the position of the tip of the lobe. -/
theorem lobe_boundary_stationary_at_tip (n : ℝ) (hn : 0 < n) (hne : √(n * (n + 1)) - 1 + 1 ≠ 0) :
    1 + deriv (fun x ↦ (n - x) * (x - n + 1) / (x + 1)) (√(n * (n + 1)) - 1) = 1 := by
  have hder : HasDerivAt (fun x ↦ (n - x) * (x - n + 1) / (x + 1)) _ (√(n * (n + 1)) - 1) :=
    (((hasDerivAt_id' _).const_sub n).fun_mul (((hasDerivAt_id' _).sub_const n).add_const 1)).fun_div ((hasDerivAt_id' _).add_const 1) (by positivity)
  rw [hder.deriv]
  grind

/-- The difference tt·(x + 1) − (n − x)(x − n + 1) between the two sides of the boundary equation, with its denominator cleared, equals the quadratic x² − (2n − 1 − tt)x + n(n − 1) + tt. -/
theorem lobe_edge_condition_as_quadratic (x n tt : ℝ) (hx : 0 < x) (hn : 0 < n) (htt : 0 < tt) :
    tt * (x + 1) - (n - x) * (x - n + 1) = x ^ 2 - (2 * n - 1 - tt) * x + n * (n - 1) + tt := by
  ring

/-- The quadratic in x for the edges of the nth lobe has the discriminant 1 − 2(2n + 1)·tt + tt². -/
theorem lobe_edge_quadratic_discriminant (n tt : ℝ) (hn : 0 < n) (htt : 0 < tt) :
    (2 * n - 1 - tt) ^ 2 - 4 * (n * (n - 1) + tt) = 1 - 2 * (2 * n + 1) * tt + tt ^ 2 := by
  ring

/-- For positive ep and gg, the quantity gg/(8·ep) exceeds gg²/(4·ep·(ep + 2·gg)), the Bogoliubov expression for v²(1 + v²), by exactly gg/(8(ep + 2·gg)). -/
theorem bogoliubov_occupation_bound_difference (ep gg : ℝ) (hep : 0 < ep) (hgg : 0 < gg) :
    gg / (8 * ep) - gg ^ 2 / (4 * ep * (ep + 2 * gg)) = gg / (8 * (ep + 2 * gg)) := by
  field_simp
  ring

end MottLobesAndBogoliubovDepletionIn
